import Mathlib

/-!
# Surface term in the mode density of an elastic plate with free or clamped faces

An isotropic elastic plate vibrates harmonically. The transverse and longitudinal waves in its material have speeds cₜ and cₗ that do not depend on frequency. The symbols a = 1/cₜ² and b = 1/cₗ² stand for the inverse squares of these speeds, so a > b. Each face is either free of stress or clamped (zero displacement), and the plate's edges are neglected.

A face of area S adds S F ω/(8π) to the smoothed mode density at angular frequency ω, which defines the surface coefficient F. To find F, the sum Σ ln(ω_j² + s²) over the mode frequencies ω_j is considered for real s. The variable is x = s²/k², where k is the wave number along the face. If φ(x) is the x-dependent part of one face's contribution to this sum at given k, then F = 4φ′(0).
-/

open Real

namespace SurfaceTermInTheModeDensity

/-- The Rayleigh function of a free face, (2 + ax)² − 4√((1 + ax)(1 + bx)), has the derivative 2(a − b) with respect to x at x = 0. -/
theorem free_face_rayleigh_function_slope_at_zero (a b : ℝ) (ha : 0 < a) (hb : 0 < b) :
    deriv (fun x ↦ (2 + a * x) ^ 2 - 4 * √((1 + a * x) * (1 + b * x))) 0 = 2 * (a - b) := by
  have hder : HasDerivAt (fun x ↦ (2 + a * x) ^ 2 - 4 * √((1 + a * x) * (1 + b * x))) _ 0 :=
    ((((hasDerivAt_id' _).const_mul a).const_add 2).fun_pow 2).fun_sub ((((((hasDerivAt_id' _).const_mul a).const_add 1).fun_mul (((hasDerivAt_id' _).const_mul b).const_add 1)).sqrt (by positivity)).const_mul 4)
  rw [hder.deriv]
  simp
  ring

/-- For a clamped face, four times the derivative of φ(x) at x = 0 equals −(3a² + ab + 2b²)/(a + b). -/
theorem clamped_face_coefficient_from_slope (a b : ℝ) (ha : 0 < a) (hb : 0 < b) (hne : 1 + √((1 + a * 0) * (1 + b * 0)) ≠ 0) :
    4 * deriv (fun x ↦ log ((a + b + a * b * x) / (1 + √((1 + a * x) * (1 + b * x)))) - log (1 + b * x) / 4 - log (1 + a * x) / 2) 0 = (-(3 * a ^ 2 + a * b + 2 * b ^ 2)) / (a + b) := by
  have hder : HasDerivAt (fun x ↦ log ((a + b + a * b * x) / (1 + √((1 + a * x) * (1 + b * x)))) - log (1 + b * x) / 4 - log (1 + a * x) / 2) _ 0 :=
    ((((((hasDerivAt_id' _).const_mul (a * b)).const_add (a + b)).fun_div ((((((hasDerivAt_id' _).const_mul a).const_add 1).fun_mul (((hasDerivAt_id' _).const_mul b).const_add 1)).sqrt (by positivity)).const_add 1) (by positivity)).log (by positivity)).fun_sub (((((hasDerivAt_id' _).const_mul b).const_add 1).log (by positivity)).div_const 4)).fun_sub (((((hasDerivAt_id' _).const_mul a).const_add 1).log (by positivity)).div_const 2)
  rw [hder.deriv]
  grind

/-- The surface coefficient of a free face, (3a² − 3ab + 2b²)/(a − b), equals 3a + 2b²/(a − b). -/
theorem free_face_coefficient_split (a b : ℝ) (ha : 0 < a) (hb : 0 < b) (hne : a - b ≠ 0) :
    (3 * a ^ 2 - 3 * a * b + 2 * b ^ 2) / (a - b) = 3 * a + 2 * b ^ 2 / (a - b) := by
  field_simp

/-- The surface coefficients of one free and one clamped face add up to 2b²/(a − b) + 2b(a − b)/(a + b). -/
theorem free_plus_clamped_face_coefficient (a b : ℝ) (ha : 0 < a) (hb : 0 < b) (hne : a - b ≠ 0) :
    3 * a + 2 * b ^ 2 / (a - b) - (3 * a ^ 2 + a * b + 2 * b ^ 2) / (a + b) = 2 * b ^ 2 / (a - b) + 2 * b * (a - b) / (a + b) := by
  field_simp
  ring

/-- The derivative of the free-face surface coefficient with respect to a, at fixed b, is 3 − 2b²/(a − b)². -/
theorem free_face_coefficient_deriv_in_a (a b : ℝ) (ha : 0 < a) (hb : 0 < b) (hne : a - b ≠ 0) (hne1 : (a - b) ^ 2 ≠ 0) :
    deriv (fun a ↦ 3 * a + 2 * b ^ 2 / (a - b)) a = 3 - 2 * b ^ 2 / (a - b) ^ 2 := by
  have hder : HasDerivAt (fun a ↦ 3 * a + 2 * b ^ 2 / (a - b)) _ a :=
    ((hasDerivAt_id' _).const_mul 3).fun_add ((hasDerivAt_const _ (2 * b ^ 2)).fun_div ((hasDerivAt_id' _).sub_const b) hne)
  rw [hder.deriv]
  ring

end SurfaceTermInTheModeDensity
